import Mathlib

/-!
# The 1/Z correction to the magnetic-dipole rate of 2³S₁ → 1¹S₀ in a two-electron ion

The level 2³S₁ of a two-electron ion of nuclear charge Z, such as Li⁺, decays to the ground level 1¹S₀ by emitting one magnetic-dipole photon. The nucleus is a fixed point charge, (Zα)² ≪ 1, and the electron repulsion is treated in first-order perturbation theory with parameter lam = 1/Z. The repulsion multiplies the leading-order photon frequency by 1 − ee·lam and the leading-order matrix element by 1 − xx·lam. The dimensionless coefficients ee and xx are assumed positive.

The rate Γ is proportional to the frequency cubed times the matrix element squared. Relative to the leading-order rate Γ₀ it is therefore (1 − ee·lam)³(1 − xx·lam)². An alternative, screened-charge form replaces Z in Γ₀ ∝ Z¹⁰ by Z − s, with s = (3·ee + 2·xx)/10, giving Γ/Γ₀ = (1 − s·lam)¹⁰. Derivatives are taken with respect to lam at lam = 0, the large-Z limit.
-/

open Real

namespace TheZCorrectionToTheMagnetic

/-- The rate ratio Γ/Γ₀ = (1 − ee·lam)³(1 − xx·lam)² has derivative −(3·ee + 2·xx) with respect to lam = 1/Z at lam = 0. -/
theorem rate_ratio_slope_in_inverse_charge (ee xx : ℝ) (hee : 0 < ee) (hxx : 0 < xx) :
    deriv (fun lam ↦ (1 - ee * lam) ^ 3 * (1 - xx * lam) ^ 2) 0 = -(3 * ee + 2 * xx) := by
  have hder : HasDerivAt (fun lam ↦ (1 - ee * lam) ^ 3 * (1 - xx * lam) ^ 2) _ 0 :=
    ((((hasDerivAt_id' _).const_mul ee).const_sub 1).fun_pow 3).fun_mul ((((hasDerivAt_id' _).const_mul xx).const_sub 1).fun_pow 2)
  rw [hder.deriv]
  ring

/-- The screened-charge form Γ/Γ₀ = (1 − s·lam)¹⁰, with s = (3·ee + 2·xx)/10, also has derivative −(3·ee + 2·xx) with respect to lam = 1/Z at lam = 0. -/
theorem screened_charge_rate_ratio_slope_in_inverse_charge (ee xx : ℝ) (hee : 0 < ee) (hxx : 0 < xx) :
    deriv (fun lam ↦ (1 - (3 * ee + 2 * xx) * lam / 10) ^ 10) 0 = -(3 * ee + 2 * xx) := by
  have hder : HasDerivAt (fun lam ↦ (1 - (3 * ee + 2 * xx) * lam / 10) ^ 10) _ 0 :=
    ((((hasDerivAt_id' _).const_mul (3 * ee + 2 * xx)).div_const 10).const_sub 1).fun_pow 10
  rw [hder.deriv]
  ring

end TheZCorrectionToTheMagnetic
